import Mathlib

/-!
# Intervalley transfer and drift velocity: mean mobility and small space-charge waves

Electrons in a semiconductor, driven by a field of magnitude F, occupy a lower valley (density n₁, constant mobility μ₁) and upper valleys (density n₂, constant mobility μ₂ < μ₁) lying Δ higher in energy. With rs = n₂/n₁ and bs = μ₂/μ₁, the mean mobility μ obeys μ/μ₁ = (1+bs·rs)/(1+rs). Define g = (1−bs)·rs/((1+rs)(1+bs·rs)). For Maxwell–Boltzmann electrons at temperature Tₑ in a lattice at temperature T, xs = Δ/(k_B·Tₑ) and X0 = Δ/(k_B·T).

Small disturbances δn of the electron density and δF of the field magnitude are treated to first order, without diffusion, the electrons moving at the local drift velocity v(F). Here zz is position along the drift, tt time, kk the wave number, qq the elementary charge, ee the permittivity and NN the undisturbed electron density, balanced by fixed positive charge; vv and vp are the undisturbed values of v and dv/dF.
-/

open Real

namespace IntervalleyTransferAndDriftVelocityMean

/-- The population ratio rs times the derivative of ln(μ/μ₁) with respect to rs equals −g. That is, d ln(μ/μ₁)/d ln rs = −g at fixed mobility ratio bs. -/
theorem deriv_log_mobility_wrt_log_population_ratio (rs bs : ℝ) (hrs : 0 < rs) (hbs : 0 < bs) :
    rs * deriv (fun rs ↦ log ((1 + bs * rs) / (1 + rs))) rs = (-(1 - bs)) * rs / ((1 + rs) * (1 + bs * rs)) := by
  have hder : HasDerivAt (fun rs ↦ log ((1 + bs * rs) / (1 + rs))) _ rs :=
    ((((hasDerivAt_id' _).const_mul bs).const_add 1).fun_div ((hasDerivAt_id' _).const_add 1) (by positivity)).log (by positivity)
  rw [hder.deriv]
  field_simp
  ring

/-- At the population ratio rs = 1/√bs, the factor g takes the value (1 − √bs)/(1 + √bs). -/
theorem g_at_inverse_sqrt_mobility_ratio (bs : ℝ) (hbs : 0 < bs) :
    (1 - bs) * (1 / √bs) / ((1 + 1 / √bs) * (1 + bs * (1 / √bs))) = (1 - √bs) / (1 + √bs) := by
  grind

/-- The electron heating factor xs·(1 − xs/X0), which is (Δ/(k_B·Tₑ))·(1 − T/Tₑ), equals X0/4 − (xs − X0/2)²/X0. -/
theorem heating_factor_completed_square (xs X0 : ℝ) (hxs : 0 < xs) (hX0 : 0 < X0) :
    xs * (1 - xs / X0) = X0 / 4 - (xs - X0 / 2) ^ 2 / X0 := by
  field_simp
  ring

/-- The density disturbance δn = sin(kk·(zz − vv·tt))·exp(−qq·NN·vp·tt/ee) and the field disturbance δF = −(qq/(ee·kk))·cos(kk·(zz − vv·tt))·exp(−qq·NN·vp·tt/ee) satisfy Gauss's law in the form ee·∂δF/∂zz = qq·δn. -/
theorem sinusoidal_disturbance_satisfies_gauss_law (zz tt kk vv qq ee NN vp : ℝ) (hzz : 0 < zz) (htt : 0 < tt) (hkk : 0 < kk) (hvv : 0 < vv)
    (hqq : 0 < qq) (hee : 0 < ee) (hNN : 0 < NN) :
    ee * deriv (fun zz ↦ (-qq) / (ee * kk) * cos (kk * (zz - vv * tt)) * exp ((-qq) * NN * vp * tt / ee)) zz = qq * sin (kk * (zz - vv * tt)) * exp ((-qq) * NN * vp * tt / ee) := by
  have hder : HasDerivAt (fun zz ↦ (-qq) / (ee * kk) * cos (kk * (zz - vv * tt)) * exp ((-qq) * NN * vp * tt / ee)) _ zz :=
    ((((hasDerivAt_id' _).sub_const (vv * tt)).const_mul kk).cos.const_mul ((-qq) / (ee * kk))).mul_const (exp ((-qq) * NN * vp * tt / ee))
  rw [hder.deriv]
  field_simp

/-- The density disturbance δn = sin(kk·(zz − vv·tt))·exp(−qq·NN·vp·tt/ee) and the field disturbance δF = −(qq/(ee·kk))·cos(kk·(zz − vv·tt))·exp(−qq·NN·vp·tt/ee) satisfy the linearized continuity equation ∂δn/∂tt = −∂(vv·δn + NN·vp·δF)/∂zz. -/
theorem sinusoidal_disturbance_satisfies_linearized_continuity (zz tt kk vv qq ee NN vp : ℝ) (hzz : 0 < zz) (htt : 0 < tt) (hkk : 0 < kk) (hvv : 0 < vv)
    (hqq : 0 < qq) (hee : 0 < ee) (hNN : 0 < NN) :
    deriv (fun tt ↦ sin (kk * (zz - vv * tt)) * exp ((-qq) * NN * vp * tt / ee)) tt = -deriv (fun zz ↦ vv * sin (kk * (zz - vv * tt)) * exp ((-qq) * NN * vp * tt / ee) - NN * vp * qq / (ee * kk) * cos (kk * (zz - vv * tt)) * exp ((-qq) * NN * vp * tt / ee)) zz := by
  have hder1 : HasDerivAt (fun tt ↦ sin (kk * (zz - vv * tt)) * exp ((-qq) * NN * vp * tt / ee)) _ tt :=
    ((((hasDerivAt_id' _).const_mul vv).const_sub zz).const_mul kk).sin.fun_mul (((hasDerivAt_id' _).const_mul ((-qq) * NN * vp)).div_const ee).exp
  have hder2 : HasDerivAt (fun zz ↦ vv * sin (kk * (zz - vv * tt)) * exp ((-qq) * NN * vp * tt / ee) - NN * vp * qq / (ee * kk) * cos (kk * (zz - vv * tt)) * exp ((-qq) * NN * vp * tt / ee)) _ zz :=
    (((((hasDerivAt_id' _).sub_const (vv * tt)).const_mul kk).sin.const_mul vv).mul_const (exp ((-qq) * NN * vp * tt / ee))).fun_sub (((((hasDerivAt_id' _).sub_const (vv * tt)).const_mul kk).cos.const_mul (NN * vp * qq / (ee * kk))).mul_const (exp ((-qq) * NN * vp * tt / ee)))
  rw [hder1.deriv, hder2.deriv]
  field_simp
  ring

end IntervalleyTransferAndDriftVelocityMean
